import Mathlib

/-!
# Local fields and specific heat of a dilute Ising spin glass

Ising moments sit at random, independent positions with number density nn. Two moments at distance r couple with energy aa·cos(2k_F r)/r³, where k_F is the Fermi wavenumber and aa > 0 has the dimension energy × volume. The smallest allowed separation is rr. The local field, in energy units, is the sum of a moment's couplings with random spin signs.

With random coupling phases, the field has variance 2π·nn·aa²/(3·rr³). Without a smallest separation, its distribution is a Lorentzian of half-width at half-maximum Δ = 4π·nn·aa/3.

In the field variance from distant moments, x is the distance and qq = 4k_F. For the low-temperature specific heat per volume, each moment is taken as an independent two-level system in a frozen field drawn from the Lorentzian.
-/

open Real

namespace LocalFieldsAndSpecificHeatOf

/-- The variance of the local field with smallest separation rr, divided by the square of the Lorentzian half-width Δ, equals 3/(8π·nn·rr³). -/
theorem field_variance_div_sq_lorentzian_half_width (rr nn aa : ℝ) (hrr : 0 < rr) (hnn : 0 < nn) (haa : 0 < aa) :
    2 * π * nn * aa ^ 2 / (3 * rr ^ 3) / (4 * π * nn * aa / 3) ^ 2 = 3 / (8 * π * nn * rr ^ 3) := by
  field_simp
  ring

/-- The oscillating part cos(qq·x)/x⁴ of the field-variance integrand, up to a constant factor, is the derivative of sin(qq·x)/(qq·x⁴) with respect to the distance x plus the remainder 4·sin(qq·x)/(qq·x⁵). -/
theorem oscillating_variance_integrand_by_parts (x qq : ℝ) (hx : 0 < x) (hqq : 0 < qq) :
    deriv (fun x ↦ sin (qq * x) / (qq * x ^ 4)) x + 4 * sin (qq * x) / (qq * x ^ 5) = cos (qq * x) / x ^ 4 := by
  have hder : HasDerivAt (fun x ↦ sin (qq * x) / (qq * x ^ 4)) _ x :=
    ((hasDerivAt_id' _).const_mul qq).sin.fun_div (((hasDerivAt_id' _).fun_pow 4).const_mul qq) (by positivity)
  rw [hder.deriv]
  field_simp
  ring

/-- The coefficient of the linear low-temperature specific heat, in units of k_B² (k_B is Boltzmann's constant), is π·nn/(6Δ). With Δ = 4π·nn·aa/3 it equals 1/(8·aa), so the density of moments cancels. -/
theorem linear_specific_heat_coefficient_density_cancels (nn aa : ℝ) (hnn : 0 < nn) (haa : 0 < aa) :
    nn * π / (6 * (4 * π / 3 * nn * aa)) = 1 / (8 * aa) := by
  field_simp
  ring

end LocalFieldsAndSpecificHeatOf
